import Mathlib

/-!
# Film resistance at a catalytic surface

A dilute gas crosses a stagnant film to a catalyst and reacts irreversibly, in steady state at uniform temperature. Cs and Cb are its concentrations at the catalyst surface and in the bulk; k_m is the film's mass-transfer coefficient. Around a wire of radius a, the film reaches to radius b; D is the diffusion coefficient and r the distance from the axis.

For a smooth surface with rate k·Csⁿ per area, Dam = k·Cbⁿ⁻¹/k_m is the Damköhler number. The effectiveness factor (rate divided by rate at Cb) is e1 for n = 1 and e2 for n = 2. The Carberry number is cw = 1 − Cs/Cb; w = Cb/Cs − 1 and sg = d ln cw/d ln Dam.

For a first-order reaction (constant k_v per volume) in a flat porous layer of thickness L and diffusivity D_e on an impermeable support, phi = L·√(k_v/D_e), Bim = k_m·L/D_e, and As is the concentration at the support divided by Cb.
-/

open Real

namespace FilmResistanceAtACatalyticSurface

/-- For the logarithmic concentration profile in the film, the diffusive flux towards the wire at its surface is D/(a·ln(b/a)) times the concentration difference Cb − Cs. -/
theorem flux_at_wire_from_logarithmic_profile (a b D Cs Cb : ℝ) (ha : 0 < a) (hb : 0 < b) (hD : 0 < D) (hCs : 0 < Cs) (hCb : 0 < Cb)
    (hne : log (b / a) ≠ 0) (hne1 : a * log (b / a) ≠ 0) :
    D * deriv (fun r ↦ Cs + (Cb - Cs) * log (r / a) / log (b / a)) a = D / (a * log (b / a)) * (Cb - Cs) := by
  have hder : HasDerivAt (fun r ↦ Cs + (Cb - Cs) * log (r / a) / log (b / a)) _ a :=
    (((((hasDerivAt_id' _).div_const a).log (by positivity)).const_mul (Cb - Cs)).div_const (log (b / a))).const_add Cs
  rw [hder.deriv]
  field_simp

/-- The first-order effectiveness factor 1/(1 + Dam) satisfies the surface balance e1 = 1 − e1·Dam. -/
theorem first_order_effectiveness_satisfies_balance (Dam e1 : ℝ) (hDam : 0 < Dam) (ee1 : e1 = 1 / (1 + Dam)) :
    e1 = 1 - e1 * Dam := by
  subst ee1
  field_simp
  ring

/-- The closed form of the second-order effectiveness factor satisfies the surface balance e2 = (1 − e2·Dam)². -/
theorem second_order_effectiveness_satisfies_balance (Dam e2 : ℝ) (hDam : 0 < Dam) (ee2 : e2 = ((√(1 + 4 * Dam) - 1) / (2 * Dam)) ^ 2) :
    e2 = (1 - e2 * Dam) ^ 2 := by
  subst ee2
  grind

/-- The apparent reaction order 1 + (n − 1)·sg, written in terms of the Carberry number, is n/(1 + (n − 1)·cw). -/
theorem apparent_order_from_carberry_number (n w cw sg : ℝ) (hn : 0 < n) (hw : 0 < w) (hne : 1 + (n - 1) * cw ≠ 0)
    (ecw : cw = w / (1 + w)) (esg : sg = (1 - cw) / (1 + (n - 1) * cw)) :
    1 + (n - 1) * sg = n / (1 + (n - 1) * cw) := by
  subst esg ecw
  grind

/-- With q = 1 − sg, the logarithmic slope of the flux against the mass-transfer coefficient, the Carberry number is q/(n − (n − 1)·q). -/
theorem carberry_number_from_flow_response (n w cw sg : ℝ) (hn : 0 < n) (hw : 0 < w) (hne : 1 + (n - 1) * cw ≠ 0)
    (hne1 : n - (n - 1) * (1 - sg) ≠ 0) (ecw : cw = w / (1 + w))
    (esg : sg = (1 - cw) / (1 + (n - 1) * cw)) :
    (1 - sg) / (n - (n - 1) * (1 - sg)) = cw := by
  subst esg ecw
  grind

/-- With the given As, the concentration profile As·cosh(phi·x/L), x being the distance from the support, meets the film condition at the outer surface: the flux into the layer equals the supply through the film. -/
theorem porous_layer_amplitude_satisfies_film_condition (phi Bim As : ℝ) (hphi : 0 < phi) (hBim : 0 < Bim)
    (eAs : As = Bim / (phi * sinh phi + Bim * cosh phi)) :
    As * phi * sinh phi = Bim * (1 - As * cosh phi) := by
  subst eAs
  field_simp
  ring

end FilmResistanceAtACatalyticSurface
